import Mathlib

/-!
# Freezing of a liquid ball from a single nucleus

A liquid ball of radius Rs and volume V = 4π·Rs³/3 freezes from one surface nucleus, keeping its shape and volume. The front spreads in all directions at constant speed vs, the liquid nucleates at constant rate Js per unit volume, and Ls is the latent heat per unit volume. At distance r from the nucleus, the front has area 2πr²(1−r/(2Rs)) and bounds a solid lens of volume 2πr³/3−πr⁴/(4Rs). The reduced time u = r/(2Rs) runs from 0 to 1. The probability of no second nucleation is exp(−Λ), where Λ = Js·V·ρ̄/vs and ρ̄ is the mean distance from the nucleus to the ball's points. For a nucleus at distance bb from the centre, the mean distance to a shell of radius y about the centre is ((y+bb)³−|y−bb|³)/(6·y·bb). The theorems take these formulas as given and check algebraic steps.
-/

open Real

namespace FreezingOfALiquidBallFrom

/-- When the front radius equals the diameter 2Rs, the volume of the solid lens equals the volume 4π·Rs³/3 of the whole ball. -/
theorem lens_volume_at_diameter_eq_ball_volume (Rs : ℝ) (hRs : 0 < Rs) :
    2 * π * (2 * Rs) ^ 3 / 3 - π * (2 * Rs) ^ 4 / (4 * Rs) = 4 * π * Rs ^ 3 / 3 := by
  field_simp
  ring

/-- At front radius 2Rs·u, the lens volume divided by the volume of the ball is 4u³ − 3u⁴. -/
theorem solid_fraction_in_reduced_time (Rs u : ℝ) (hRs : 0 < Rs) (hu : 0 < u) :
    (2 * π * (2 * Rs * u) ^ 3 / 3 - π * (2 * Rs * u) ^ 4 / (4 * Rs)) / (4 * π * Rs ^ 3 / 3) = 4 * u ^ 3 - 3 * u ^ 4 := by
  field_simp
  ring

/-- The liquid fraction 1 − 4u³ + 3u⁴ factorises as (1 − u)²(1 + 2u + 3u²). -/
theorem liquid_fraction_factorisation (u : ℝ) (hu : 0 < u) :
    (1 - u) ^ 2 * (1 + 2 * u + 3 * u ^ 2) = 1 - 4 * u ^ 3 + 3 * u ^ 4 := by
  ring

/-- With V = 4π·Rs³/3, the exponent (6/5)·Js·V·Rs/vs for a surface nucleus equals 8π·Js·Rs⁴/(5vs). -/
theorem exponent_in_terms_of_radius (Rs vs Js : ℝ) (hRs : 0 < Rs) (hvs : 0 < vs) (hJs : 0 < Js) :
    6 / 5 * Js * (4 * π * Rs ^ 3 / 3) * Rs / vs = 8 * π * Js * Rs ^ 4 / (5 * vs) := by
  ring

/-- Dividing 8π·Rs⁴/5, the given integral over the ball of the distance from a surface nucleus, by the volume of the ball gives the mean distance 6Rs/5. -/
theorem distance_integral_div_volume_eq_six_fifths_radius (Rs : ℝ) (hRs : 0 < Rs) :
    8 * π * Rs ^ 4 / 5 / (4 * π * Rs ^ 3 / 3) = 6 * Rs / 5 := by
  field_simp
  ring

/-- The expression ((y + bb)³ − (bb − y)³)/(6·y·bb), which is the mean distance from the nucleus to a shell with y < bb, equals bb + y²/(3bb). -/
theorem mean_distance_to_inner_shell_simplifies (y bb : ℝ) (hy : 0 < y) (hbb : 0 < bb) :
    ((y + bb) ^ 3 - (bb - y) ^ 3) / (6 * y * bb) = bb + y ^ 2 / (3 * bb) := by
  field_simp
  ring

/-- The expression ((y + bb)³ − (y − bb)³)/(6·y·bb), which is the mean distance from the nucleus to a shell with y > bb, equals y + bb²/(3y). -/
theorem mean_distance_to_outer_shell_simplifies (y bb : ℝ) (hy : 0 < y) (hbb : 0 < bb) :
    ((y + bb) ^ 3 - (y - bb) ^ 3) / (6 * y * bb) = y + bb ^ 2 / (3 * y) := by
  field_simp
  ring

/-- At front radius 4Rs/3, the front growing from a surface nucleus has area 32π·Rs²/27. -/
theorem front_area_at_four_thirds_radius (Rs : ℝ) (hRs : 0 < Rs) :
    2 * π * (4 * Rs / 3) ^ 2 * (1 - 4 * Rs / 3 / (2 * Rs)) = 32 * π * Rs ^ 2 / 27 := by
  field_simp
  ring

/-- At front radius 4Rs/3, the rate of latent heat release (Ls·vs times the front area) divided by the ball's surface area 4π·Rs² equals (8/27)·Ls·vs. -/
theorem heat_flux_at_four_thirds_radius (Rs vs Ls : ℝ) (hRs : 0 < Rs) (hvs : 0 < vs) (hLs : 0 < Ls) :
    Ls * vs * (2 * π * (4 * Rs / 3) ^ 2 * (1 - 4 * Rs / 3 / (2 * Rs))) / (4 * π * Rs ^ 2) = 8 / 27 * Ls * vs := by
  field_simp
  ring

end FreezingOfALiquidBallFrom
